import Mathlib

/-!
# Equilibrium solder rise in a plated via with and without a lead

A vertical plated via of radius b dips into a wide solder bath, with a centred cylindrical lead of radius a < b inside it. The walls are smooth, vertical and insoluble, and temperature and material properties are uniform. G is the surface tension of the solder against the gas, and w is the density difference between solder and gas times the gravitational acceleration. ca and cb are the cosines of the equilibrium contact angles on lead and via wall, measured through the solder; c1 is their common value when the angles are equal. A is the open cross-section between lead and wall. The mean height y is the solder volume above bath level divided by the open cross-section. Its equilibrium value is Hgen with the lead and H0 in the empty via.
-/

open Real

namespace EquilibriumSolderRiseInAPlated

/-- The derivative of the height-dependent part of the energy (gravitational plus wall energy) with respect to the mean height y equals w·A·(y − Hgen). -/
theorem deriv_energy_wrt_mean_height (y a b w G ca cb A Hgen : ℝ) (hy : 0 < y) (ha : 0 < a) (hb : 0 < b) (hw : 0 < w)
    (hG : 0 < G) (hne : w * (b ^ 2 - a ^ 2) ≠ 0) (eA : A = π * (b ^ 2 - a ^ 2))
    (eHgen : Hgen = 2 * G * (a * ca + b * cb) / (w * (b ^ 2 - a ^ 2))) :
    deriv (fun y ↦ w * (π * (b ^ 2 - a ^ 2)) * y ^ 2 / 2 - 2 * π * G * (a * ca + b * cb) * y) y = w * A * (y - Hgen) := by
  subst eHgen eA
  have hder : HasDerivAt (fun y ↦ w * (π * (b ^ 2 - a ^ 2)) * y ^ 2 / 2 - 2 * π * G * (a * ca + b * cb) * y) _ y :=
    ((((hasDerivAt_id' _).fun_pow 2).const_mul (w * (π * (b ^ 2 - a ^ 2)))).div_const 2).fun_sub ((hasDerivAt_id' _).const_mul (2 * π * G * (a * ca + b * cb)))
  rw [hder.deriv]
  grind

/-- For equal contact angles on lead and via wall, the formula for the equilibrium mean height reduces to 2·G·c1/(w·(b − a)). -/
theorem mean_height_for_equal_contact_angles (a b w G c1 : ℝ) (ha : 0 < a) (hb : 0 < b) (hw : 0 < w) (hG : 0 < G)
    (hne : w * (b ^ 2 - a ^ 2) ≠ 0) (hne1 : w * (b - a) ≠ 0) :
    2 * G * (a * c1 + b * c1) / (w * (b ^ 2 - a ^ 2)) = 2 * G * c1 / (w * (b - a)) := by
  grind

/-- The equilibrium mean height with the lead minus that in the empty via equals 2·G·a·(b·ca + a·cb)/(w·b·(b² − a²)). -/
theorem mean_height_difference_with_and_without_lead (a b w G ca cb H0 Hgen : ℝ) (ha : 0 < a) (hb : 0 < b) (hw : 0 < w) (hG : 0 < G)
    (hne : w * (b ^ 2 - a ^ 2) ≠ 0) (hne1 : w * b * (b ^ 2 - a ^ 2) ≠ 0)
    (eH0 : H0 = 2 * G * cb / (w * b))
    (eHgen : Hgen = 2 * G * (a * ca + b * cb) / (w * (b ^ 2 - a ^ 2))) :
    Hgen - H0 = 2 * G * a * (b * ca + a * cb) / (w * b * (b ^ 2 - a ^ 2)) := by
  subst eHgen eH0
  grind

end EquilibriumSolderRiseInAPlated
